import Mathlib

/-!
# Glide phases on a square net of Fe sites

Fe sites form a square net, with ligands alternately above and below the centres of the squares. A one-site shift along x or y combined with the reflection z → −z is a glide symmetry. A state is multiplied by exp(i·kx) under the x glide and by exp(i·ky) under the y glide, so kx and ky are phases in radians. The spinless model has one orbital even and one odd under z reflection per site. Orbitals of equal parity hop between nearest neighbours, which contributes terms proportional to u = cos kx + cos ky. Even–odd hopping runs along the diagonals of the squares, with opposite signs past upper and lower ligands, and gives a coupling proportional to sin kx · sin ky. The pure translations have phases kx + ky and kx − ky, and the folded zone has the boundary |kx| + |ky| = π.
-/

open Real

namespace GlidePhasesOnASquareNet

/-- Shifting both glide phases by π reverses the sign of u, the cosine sum in the equal-parity hopping terms. -/
theorem cosine_sum_neg_of_shift_by_pi_pi (kx ky u : ℝ) (eu : u = cos kx + cos ky) :
    cos (kx + π) + cos (ky + π) = -u := by
  subst eu
  simp
  ring

/-- The product sin kx · sin ky, to which the even–odd coupling is proportional, is unchanged when both glide phases are shifted by π. -/
theorem sine_product_invariant_under_shift_by_pi_pi (kx ky : ℝ) :
    sin (kx + π) * sin (ky + π) = sin kx * sin ky := by
  norm_num

/-- The cosine sum cos kx + cos ky vanishes on the line kx + ky = π, which contains one edge of the folded zone. -/
theorem cosine_sum_zero_on_line_kx_add_ky_eq_pi (kx : ℝ) :
    cos kx + cos (π - kx) = 0 := by
  norm_num

/-- The cosine sum cos kx + cos ky vanishes on the line kx − ky = π, which contains another edge of the folded zone. -/
theorem cosine_sum_zero_on_line_kx_sub_ky_eq_pi (kx : ℝ) :
    cos kx + cos (kx - π) = 0 := by
  norm_num

end GlidePhasesOnASquareNet
